import Mathlib

/-!
# Rotating an elliptic valley in a two-dimensional transistor channel

A two-dimensional semiconductor channel has one parabolic, elliptic valley with positive principal masses m1 and m2. Current flows along x, and y lies across the channel. The angle from principal axis 1 to the x direction is th, and kx and ky are the components of the wave vector along x and y. With E the energy from the band edge, 2E/ħ² is a quadratic form in kx and ky: wxx is the coefficient of kx², wyy that of ky², and wxy half the coefficient of kx·ky. The mass myy = m1 sin²(th) + m2 cos²(th) sets the lowest energy of the mode with a given ky, which is ħ²ky²/(2 myy).
-/

open Real

namespace RotatingAnEllipticValleyInA

/-- The sum of the squared wave-vector components along the principal axes, each divided by its mass, equals the quadratic form in kx and ky with coefficients wxx, 2 wxy and wyy. -/
theorem elliptic_dispersion_in_rotated_axes (m1 m2 th kx ky wxx wxy wyy : ℝ) (hm1 : 0 < m1) (hm2 : 0 < m2)
    (ewxx : wxx = (cos th) ^ 2 / m1 + (sin th) ^ 2 / m2)
    (ewxy : wxy = sin th * cos th * (1 / m2 - 1 / m1))
    (ewyy : wyy = (sin th) ^ 2 / m1 + (cos th) ^ 2 / m2) :
    (kx * cos th - ky * sin th) ^ 2 / m1 + (kx * sin th + ky * cos th) ^ 2 / m2 = wxx * kx ^ 2 + 2 * wxy * kx * ky + wyy * ky ^ 2 := by
  subst ewyy ewxy ewxx
  ring

/-- The coefficient wxx equals the mode mass myy divided by the product of the two principal masses. -/
theorem wxx_eq_mode_mass_div_product_of_principal_masses (m1 m2 th myy wxx : ℝ) (hm1 : 0 < m1) (hm2 : 0 < m2)
    (emyy : myy = m1 * (sin th) ^ 2 + m2 * (cos th) ^ 2)
    (ewxx : wxx = (cos th) ^ 2 / m1 + (sin th) ^ 2 / m2) :
    wxx = myy / (m1 * m2) := by
  subst ewxx emyy
  field_simp
  ring

end RotatingAnEllipticValleyInA
